import Mathlib

/-!
# Spin mode locking in a quantum dot under a periodic train of π pulses

An electron spin in a quantum dot precesses at angular frequency Ω about a magnetic field along x; its y and z components decay with time constant T₂. Resonant, instantaneous, circularly polarized π pulses along z excite spin-up to a trion, assumed to decay before the next pulse and return no spin. Each pulse erases Sx and Sy and maps the mean spin Sz (in units of ħ) to −1/4 + Sz/2. A time t later, Sz has been multiplied by exp(−t/T₂) cos(Ωt). These rules are taken as given.

For one pulse per period T_R, cc = exp(−T_R/T₂) cos(ΩT_R). For two pulses per period, separated by T_D, with T_L = T_R − T_D, the factors are cD = exp(−T_D/T₂) cos(ΩT_D) and cL = exp(−T_L/T₂) cos(ΩT_L), and sz is Sz just after the second pulse.
-/

open Real

namespace SpinModeLockingInAQuantum

/-- For cc > 0 and 4 − 2·cc ≠ 0, the pulse rule Sz ↦ −1/4 + Sz/2 takes −cc/(4 − 2·cc), the periodic-state spin just before a pulse, to −1/(4 − 2·cc), the periodic-state spin just after it. -/
theorem pulse_maps_periodic_spin_before_to_spin_after (cc : ℝ) (hcc : 0 < cc) (hne : 4 - 2 * cc ≠ 0) :
    (-1) / 4 + (-cc) / (4 - 2 * cc) / 2 = (-1) / (4 - 2 * cc) := by
  grind

/-- For cD > 0 and cL > 0, multiplication by cL, the first pulse, multiplication by cD and the second pulse together take the spin sz to −(2 + cD)/8 + cD·cL·sz/4. -/
theorem two_pulse_period_map_is_affine (sz cD cL : ℝ) (hcD : 0 < cD) (hcL : 0 < cL) :
    (-1) / 4 + cD / 2 * ((-1) / 4 + cL * sz / 2) = (-(2 + cD)) / 8 + cD * cL * sz / 4 := by
  ring

end SpinModeLockingInAQuantum
